import Mathlib

/-!
# Distance from an atom to the inclined wall of a grating bar

An atom crosses a slit between wedge-shaped grating bars on a straight path parallel to the beam axis. Its potential energy −C₃/l³ depends on its perpendicular distance l from the plane of a wall, which leans away from the axis by the angle β. The theorems concern the geometry of this distance.

Here x is the sideways distance of the path from the bar's edge at the slit entrance, z is the atom's depth behind the entrance, and k = tan β is the wall's slope; all three are positive. The variable y is the depth of a point on the wall's plane, in the cross-section containing the atom. At that depth the wall has receded sideways by y·k, so the squared distance from the atom to this point is (x + y·k)² + (z − y)². Derivatives are taken with respect to y.
-/

open Real

namespace DistanceFromAnAtomToThe

/-- The squared distance from the atom to the wall point at depth y has zero derivative with respect to y at y = (z − x·k)/(1 + k²). -/
theorem squared_distance_to_wall_stationary (x z k : ℝ) (hx : 0 < x) (hz : 0 < z) (hk : 0 < k) :
    deriv (fun y ↦ (x + y * k) ^ 2 + (z - y) ^ 2) ((z - x * k) / (1 + k ^ 2)) = 0 := by
  have hder : HasDerivAt (fun y ↦ (x + y * k) ^ 2 + (z - y) ^ 2) _ ((z - x * k) / (1 + k ^ 2)) :=
    ((((hasDerivAt_id' _).mul_const k).const_add x).fun_pow 2).fun_add (((hasDerivAt_id' _).const_sub z).fun_pow 2)
  rw [hder.deriv]
  field_simp
  ring

/-- The squared distance from the atom to the wall point at depth y = (z − x·k)/(1 + k²) equals (x + z·k)²/(1 + k²). With k = tan β, this is the square of l = (x + z tan β) cos β. -/
theorem squared_distance_to_wall_at_stationary_point (x z k : ℝ) (hx : 0 < x) (hz : 0 < z) (hk : 0 < k) :
    (x + (z - x * k) / (1 + k ^ 2) * k) ^ 2 + (z - (z - x * k) / (1 + k ^ 2)) ^ 2 = (x + z * k) ^ 2 / (1 + k ^ 2) := by
  field_simp
  ring

end DistanceFromAnAtomToThe
